import Mathlib

/-!
# Gas transport of an element with equal diffusivities: Stefan flow and solubility difference

A gas carries element A by means of element X (tungsten by bromine). All species share one diffusivity D; c is the total molar concentration. For three species, y1, y2, 1−y1−y2 are mole fractions and n1, n2, n3 molar fluxes.

Two adjacent layers, left and right, contain on average AL, AR atoms of A and XL, XR atoms of X per molecule. A's solubilities are AL/XL and AR/XR. Molecules cross regardless of species, with one-way molar fluxes Gp (rightward) and Gn (leftward), whose mean is Gm.

Between two surfaces, in a steady state without gas reactions, position z is replaced by s = ∫₀ᶻ dz′/(cD), running from 0 to S. The total molar flux (Stefan flow) is v, taken positive. One species has mole fraction prof at s, end values x0 and xL, and molar flux fl; deriv differentiates with respect to s.
-/

open Real

namespace GasTransportOfAnElementWith

/-- For three species, the Maxwell–Stefan sum for species 1, with the common factor 1/(cD) taken out, equals its mole fraction times the total molar flux minus its own flux. -/
theorem ternary_maxwell_stefan_sum_eq_convective_minus_species_flux (y1 y2 n1 n2 n3 : ℝ) :
    y1 * n2 - y2 * n1 + (y1 * n3 - (1 - y1 - y2) * n1) = y1 * (n1 + n2 + n3) - n1 := by
  ring

/-- With the one-way fluxes Gp = 2·Gm·XR/(XL+XR) and Gn = 2·Gm·XL/(XL+XR), the net flux of X atoms between the layers is zero. -/
theorem net_agent_flux_vanishes (Gm XL XR Gn Gp : ℝ) (hGm : 0 < Gm) (hXL : 0 < XL) (hXR : 0 < XR)
    (eGn : Gn = 2 * Gm * XL / (XL + XR)) (eGp : Gp = 2 * Gm * XR / (XL + XR)) :
    Gp * XL - Gn * XR = 0 := by
  subst eGp eGn
  ring

/-- With the one-way fluxes that balance X, the net flux of A equals the mean exchange rate Gm times the harmonic mean of XL and XR times the solubility difference AL/XL − AR/XR. -/
theorem element_flux_proportional_to_solubility_difference (Gm XL XR AL AR Gn Gp : ℝ) (hGm : 0 < Gm) (hXL : 0 < XL) (hXR : 0 < XR) (hAL : 0 < AL)
    (hAR : 0 < AR) (eGn : Gn = 2 * Gm * XL / (XL + XR)) (eGp : Gp = 2 * Gm * XR / (XL + XR)) :
    Gp * AL - Gn * AR = Gm * 2 * XL * XR / (XL + XR) * (AL / XL - AR / XR) := by
  subst eGp eGn
  field_simp

/-- With the one-way fluxes that balance X, the net flux of A is the sum of a convective part, the Stefan flow Gp − Gn times the mean of AL and AR, and a diffusive part Gm·(AL − AR). -/
theorem element_flux_eq_convective_plus_diffusive (Gm XL XR AL AR Gn Gp : ℝ) (hGm : 0 < Gm) (hXL : 0 < XL) (hXR : 0 < XR) (hAL : 0 < AL)
    (hAR : 0 < AR) (eGn : Gn = 2 * Gm * XL / (XL + XR)) (eGp : Gp = 2 * Gm * XR / (XL + XR)) :
    Gp * AL - Gn * AR = (Gp - Gn) * (AL + AR) / 2 + Gm * (AL - AR) := by
  subst eGp eGn
  field_simp
  ring

/-- Let fl = v·(x0·exp(vS) − xL)/(exp(vS) − 1). For the mole fraction profile x(s) = fl/v + (x0 − fl/v)·exp(vs), the convective plus diffusive flux v·x − dx/ds equals fl at any s > 0. -/
theorem exponential_profile_carries_constant_species_flux (v s S x0 xL fl prof : ℝ) (hv : 0 < v) (hs : 0 < s) (hS : 0 < S) (hx0 : 0 < x0)
    (hxL : 0 < xL) (hne : exp (v * S) - 1 ≠ 0)
    (efl : fl = v * (x0 * exp (v * S) - xL) / (exp (v * S) - 1))
    (eprof : prof = fl / v + (x0 - fl / v) * exp (v * s)) :
    v * prof - deriv (fun s ↦ v * (x0 * exp (v * S) - xL) / (exp (v * S) - 1) / v + (x0 - v * (x0 * exp (v * S) - xL) / (exp (v * S) - 1) / v) * exp (v * s)) s = fl := by
  subst eprof efl
  have hder : HasDerivAt (fun s ↦ v * (x0 * exp (v * S) - xL) / (exp (v * S) - 1) / v + (x0 - v * (x0 * exp (v * S) - xL) / (exp (v * S) - 1) / v) * exp (v * s)) _ s :=
    (((hasDerivAt_id' _).const_mul v).exp.const_mul (x0 - v * (x0 * exp (v * S) - xL) / (exp (v * S) - 1) / v)).const_add (v * (x0 * exp (v * S) - xL) / (exp (v * S) - 1) / v)
  rw [hder.deriv]
  field_simp
  ring

/-- With fl = v·(x0·exp(vS) − xL)/(exp(vS) − 1), the mole fraction profile fl/v + (x0 − fl/v)·exp(vs) takes the value xL at the second surface, s = S. -/
theorem exponential_profile_reaches_end_mole_fraction (v S x0 xL : ℝ) (hv : 0 < v) (hS : 0 < S) (hx0 : 0 < x0) (hxL : 0 < xL)
    (hne : exp (v * S) - 1 ≠ 0) :
    v * (x0 * exp (v * S) - xL) / (exp (v * S) - 1) / v + (x0 - v * (x0 * exp (v * S) - xL) / (exp (v * S) - 1) / v) * exp (v * S) = xL := by
  field_simp
  ring

end GasTransportOfAnElementWith
